import Mathlib

/-!
# Apparent current exponent for electromigration failure by void nucleation and growth

An Al(Cu) line on a redundant TiN layer carries current density js at fixed temperature. A void nucleates at the blocking cathode end when the tension reaches the critical stress scs, then grows, driven by the electron wind alone, to the failure length lcs. Ds is the diffusivity, Bs the effective modulus, Oms the atomic volume, kTs the thermal energy, and qs = Z*eρ (effective charge magnitude times resistivity). With κ = Ds·Bs·Oms/kTs and G = qs·js/Oms, Korhonen's equation for an initially stress-free, semi-infinite line gives the nucleation time π·scs²/(4κG²), written As/js². The growth time is Cs/js, with Cs = lcs·kTs/(Ds·qs). The lifetime is their sum, tfs = As/js² + Cs/js, and ns = −js·d(ln tfs)/d(js) is the local Black exponent. All parameters are positive and independent of js.
-/

open Real

namespace ApparentCurrentExponentForElectromigrationFailure

/-- Substituting κ and G into the nucleation time π·scs²/(4κG²) gives As/js², with As = π·scs²·Oms·kTs/(4·Ds·Bs·qs²). -/
theorem nucleation_time_inverse_square_in_current_density (js Ds Bs Oms kTs qs scs : ℝ) (hjs : 0 < js) (hDs : 0 < Ds) (hBs : 0 < Bs)
    (hOms : 0 < Oms) (hkTs : 0 < kTs) (hqs : 0 < qs) (hscs : 0 < scs) :
    π * scs ^ 2 / (4 * (Ds * Bs * Oms / kTs) * (qs * js / Oms) ^ 2) = π * scs ^ 2 * Oms * kTs / (4 * Ds * Bs * qs ^ 2) / js ^ 2 := by
  field_simp

/-- For the lifetime As/js² + Cs/js, the local Black exponent equals 1 plus the fraction of the lifetime spent in nucleation. -/
theorem exponent_eq_one_add_nucleation_fraction (js As Cs ns tfs : ℝ) (hjs : 0 < js) (hAs : 0 < As) (hCs : 0 < Cs)
    (ens : ns = (-js) * deriv (fun js ↦ log (As / js ^ 2 + Cs / js)) js)
    (etfs : tfs = As / js ^ 2 + Cs / js) :
    ns = 1 + As / js ^ 2 / tfs := by
  subst etfs ens
  have hder : HasDerivAt (fun js ↦ log (As / js ^ 2 + Cs / js)) _ js :=
    (((hasDerivAt_const _ As).fun_div ((hasDerivAt_id' _).fun_pow 2) (by positivity)).fun_add ((hasDerivAt_const _ Cs).fun_div (hasDerivAt_id' _) (by positivity))).log (by positivity)
  rw [hder.deriv]
  field_simp
  ring

/-- The ratio As/Cs of the nucleation and growth coefficients, which is the crossover current density, equals π·scs²·Oms/(4·Bs·qs·lcs). The diffusivity and the explicit factor kTs cancel. -/
theorem crossover_current_density_formula (Ds Bs Oms kTs qs scs lcs : ℝ) (hDs : 0 < Ds) (hBs : 0 < Bs) (hOms : 0 < Oms)
    (hkTs : 0 < kTs) (hqs : 0 < qs) (hscs : 0 < scs) (hlcs : 0 < lcs) :
    π * scs ^ 2 * Oms * kTs / (4 * Ds * Bs * qs ^ 2) / (lcs * kTs / (Ds * qs)) = π * scs ^ 2 * Oms / (4 * Bs * qs * lcs) := by
  field_simp

/-- For the lifetime As/js² + Cs/js, the local Black exponent equals 1 + 1/(1 + js·Cs/As), where js·Cs/As is the current density divided by its crossover value As/Cs. -/
theorem exponent_in_terms_of_crossover_current_density (js As Cs ns : ℝ) (hjs : 0 < js) (hAs : 0 < As) (hCs : 0 < Cs)
    (ens : ns = (-js) * deriv (fun js ↦ log (As / js ^ 2 + Cs / js)) js) :
    ns = 1 + 1 / (1 + js * Cs / As) := by
  subst ens
  have hder : HasDerivAt (fun js ↦ log (As / js ^ 2 + Cs / js)) _ js :=
    (((hasDerivAt_const _ As).fun_div ((hasDerivAt_id' _).fun_pow 2) (by positivity)).fun_add ((hasDerivAt_const _ Cs).fun_div (hasDerivAt_id' _) (by positivity))).log (by positivity)
  rw [hder.deriv]
  field_simp
  ring

end ApparentCurrentExponentForElectromigrationFailure
